import Mathlib

/-!
# Steady precursor transport against a purge gas flow in a gas curtain

A purge gas flows through a straight channel from x = L to the mouth x = 0, where the precursor concentration is held at C0. The premises are steady plug flow of an ideal binary gas at uniform temperature and pressure, Maxwell–Stefan diffusion with constant coefficient D, and no reaction or exchange with the walls.

The total molar concentration is ct and the precursor mole fraction is X. Nf and NB are the molar fluxes of precursor and purge gas, positive towards increasing x. The molar-average velocity is (Nf + NB)/ct = −U, with purge speed U > 0. The precursor concentration C obeys Nf = −U·C − D·dC/dx, with Nf constant; Cs is this concentration when Nf = 0. With removal at the upstream end, Nf = kap·C(L), where kap is the removal coefficient, and Ak = C0/C(L) is the attenuation.
-/

open Real

namespace SteadyPrecursorTransportAgainstAPurge

/-- The Maxwell–Stefan combination (1 − X)·Nf − X·NB equals the precursor flux minus its convective part, the concentration ct·X times the molar-average velocity (Nf + NB)/ct. -/
theorem maxwell_stefan_term_eq_flux_minus_convection (ct X Nf NB : ℝ) (hct : 0 < ct) (hX : 0 < X) :
    (1 - X) * Nf - X * NB = Nf - ct * X * ((Nf + NB) / ct) := by
  field_simp
  ring

/-- For the profile Cs = C0·exp(−U·x/D), the diffusive flux −D·dCs/dx at x > 0 equals U·Cs, the opposite of the convective flux −U·Cs. -/
theorem diffusive_flux_of_exponential_profile_offsets_convection (x U D C0 Cs : ℝ) (hx : 0 < x) (hU : 0 < U) (hD : 0 < D) (hC0 : 0 < C0)
    (eCs : Cs = C0 * exp ((-U) * x / D)) :
    (-D) * deriv (fun x ↦ C0 * exp ((-U) * x / D)) x = U * Cs := by
  subst eCs
  have hder : HasDerivAt (fun x ↦ C0 * exp ((-U) * x / D)) _ x :=
    (((hasDerivAt_id' _).const_mul (-U)).div_const D).exp.const_mul C0
  rw [hder.deriv]
  field_simp

/-- For any flux Nf, the profile C(x) = (C0 − (Nf/U)·(exp(U·x/D) − 1))·exp(−U·x/D) takes the value C0 at the mouth x = 0. -/
theorem constant_flux_profile_meets_mouth_concentration (U D C0 Nf : ℝ) (hU : 0 < U) (hD : 0 < D) (hC0 : 0 < C0) :
    (C0 - Nf / U * (exp (U * 0 / D) - 1)) * exp ((-U) * 0 / D) = C0 := by
  norm_num

/-- Given kap > 0 and the attenuation Ak = exp(Pe) + (kap/U)·(exp(Pe) − 1), where Pe = U·L/D is the Péclet number, the escaping flux kap·C0/Ak equals U·C0/((U/kap)·exp(Pe) + exp(Pe) − 1). -/
theorem escaping_flux_from_attenuation_with_removal (L U D C0 kap Ak : ℝ) (hL : 0 < L) (hU : 0 < U) (hD : 0 < D) (hC0 : 0 < C0)
    (hkap : 0 < kap) (hne : Ak ≠ 0)
    (hne1 : U / kap * exp (U * L / D) + exp (U * L / D) - 1 ≠ 0)
    (eAk : Ak = exp (U * L / D) + kap / U * (exp (U * L / D) - 1)) :
    kap * C0 / Ak = U * C0 / (U / kap * exp (U * L / D) + exp (U * L / D) - 1) := by
  subst eAk
  field_simp
  ring

end SteadyPrecursorTransportAgainstAPurge
